import Mathlib

/-!
# Fine structure of a hydrogenic level: adding the mass-velocity and spin-orbit shifts

One electron is bound to a fixed point charge Z, without external fields, nuclear magnetic moment or radiation field. Shifts are first order in α², with α the fine-structure constant. The symbols n and l are the principal and orbital quantum numbers, treated in the theorems as positive reals; j = l ± 1/2 is the total angular momentum. For l ≥ 1 the Darwin shift vanishes.

The following shifts, written as multiples of −Z⁴α²/(2n⁴) in Hartree atomic units, are taken as given for l ≥ 1. The mass-velocity shift is n/(l + 1/2) − 3/4. The spin-orbit shift is −n/(2(l + 1/2)(l + 1)) for j = l + 1/2 and +n/(2l(l + 1/2)) for j = l − 1/2. The theorems are the algebraic steps that add these two shifts, leaving aside the common term −3/4.
-/

open Real

namespace FineStructureOfAHydrogenicLevel

/-- For j = l + 1/2, the l-dependent mass-velocity term n/(l + 1/2) and the spin-orbit term −n/(2(l + 1/2)(l + 1)) add up to n/(l + 1), which is n/(j + 1/2). -/
theorem mass_velocity_plus_spin_orbit_j_eq_l_plus_half (l n : ℝ) (hl : 0 < l) (hn : 0 < n) :
    n / (l + 1 / 2) - n / (2 * (l + 1 / 2) * (l + 1)) = n / (l + 1) := by
  field_simp
  ring

/-- For j = l − 1/2, the l-dependent mass-velocity term n/(l + 1/2) and the spin-orbit term n/(2l(l + 1/2)) add up to n/l, which is n/(j + 1/2). -/
theorem mass_velocity_plus_spin_orbit_j_eq_l_minus_half (l n : ℝ) (hl : 0 < l) (hn : 0 < n) :
    n / (l + 1 / 2) + n / (2 * l * (l + 1 / 2)) = n / l := by
  field_simp

end FineStructureOfAHydrogenicLevel
